import Mathlib

/-!
# Kohn–Sham gap and triplet coupling of N₂ from two π→π* triplet levels

The πu→πg excitations of N₂ are modelled by Casida's equation restricted to these four orbital pairs, with a closed-shell ground state, real spin-restricted orbitals, an adiabatic local exchange–correlation kernel and no spin–orbit interaction. A level with coupling K has energy E given by E² = ω² + 2ωK, where ω is the Kohn–Sham gap. The ³Δu coupling is T, the integral of the kernel difference f↑↑ − f↑↓ with the squared Δu pair density; the ³Σu⁺ coupling is 2T.

In the theorems, x1 and x2 are the positive vertical excitation energies of ³Σu⁺ and ³Δu. The gap ω inferred from them is wf = √(2·x2² − x1²), assumed nonzero, and the inferred coupling T is Tf = (x1² − x2²)/(2·wf). The theorems check algebraically that these expressions solve the model's two triplet equations.
-/

open Real

namespace KohnShamGapAndTripletCoupling

/-- The inferred gap and triplet coupling satisfy the ³Σu⁺ level equation: wf² + 4·wf·Tf equals the squared excitation energy x1². -/
theorem inferred_gap_and_coupling_reproduce_triplet_sigma_energy_sq (x1 x2 wf Tf : ℝ) (hx1 : 0 < x1) (hx2 : 0 < x2) (hne : 2 * wf ≠ 0)
    (ewf : wf = √(2 * x2 ^ 2 - x1 ^ 2)) (eTf : Tf = (x1 ^ 2 - x2 ^ 2) / (2 * wf)) :
    wf ^ 2 + 4 * wf * Tf = x1 ^ 2 := by
  subst eTf ewf
  grind

/-- The inferred gap and triplet coupling satisfy the ³Δu level equation: wf² + 2·wf·Tf equals the squared excitation energy x2². -/
theorem inferred_gap_and_coupling_reproduce_triplet_delta_energy_sq (x1 x2 wf Tf : ℝ) (hx1 : 0 < x1) (hx2 : 0 < x2) (hne : 2 * wf ≠ 0)
    (ewf : wf = √(2 * x2 ^ 2 - x1 ^ 2)) (eTf : Tf = (x1 ^ 2 - x2 ^ 2) / (2 * wf)) :
    wf ^ 2 + 2 * wf * Tf = x2 ^ 2 := by
  subst eTf ewf
  grind

end KohnShamGapAndTripletCoupling
